import Mathlib

/-!
# Two-sample-ahead temperature control of a lamp-heated wafer

A lamp-heated wafer is modelled as a first-order lag, with the power held constant between samples and no disturbances or power limits. Temperature y and lamp power u are deviations from a steady operating point, and one sample takes y to a·y + gs·(1 − a)·u. Here a = exp(−Tₛ/τ), with sampling interval Tₛ and lag τ, and gs is the steady-state gain. At each sample, the controller plans a constant power to reach the target temperature rr two samples ahead, applies it for one sample, then replans. From the current temperature yk, this power is us2 = (rr − a²·yk)/(gs·(1 − a²)), and the temperature one sample later is ynext = a·yk + gs·(1 − a)·us2. The theorems assume that a, yk, rr and gs are positive and that gs·(1 − a²) ≠ 0.
-/

open Real

namespace TwoSampleAheadTemperatureControlOf

/-- If the planned power us2 is kept for a second sample, the temperature after that sample equals the target rr. -/
theorem holding_planned_power_two_samples_reaches_target (a yk rr gs us2 ynext : ℝ) (ha : 0 < a) (hyk : 0 < yk) (hrr : 0 < rr) (hgs : 0 < gs)
    (hne : gs * (1 - a ^ 2) ≠ 0) (eus2 : us2 = (rr - a ^ 2 * yk) / (gs * (1 - a ^ 2)))
    (eynext : ynext = a * yk + gs * (1 - a) * us2) :
    a * ynext + gs * (1 - a) * us2 = rr := by
  subst eynext eus2
  grind

/-- Under the two-sample control law, the derivative of the next temperature with respect to the current temperature yk, which is the closed-loop pole, equals a/(1 + a). -/
theorem closed_loop_pole_eq_a_div_one_add_a (a yk rr gs : ℝ) (ha : 0 < a) (hyk : 0 < yk) (hrr : 0 < rr) (hgs : 0 < gs)
    (hne : gs * (1 - a ^ 2) ≠ 0) :
    deriv (fun yk ↦ a * yk + gs * (1 - a) * ((rr - a ^ 2 * yk) / (gs * (1 - a ^ 2)))) yk = a / (1 + a) := by
  have hder : HasDerivAt (fun yk ↦ a * yk + gs * (1 - a) * ((rr - a ^ 2 * yk) / (gs * (1 - a ^ 2)))) _ yk :=
    ((hasDerivAt_id' _).const_mul a).fun_add (((((hasDerivAt_id' _).const_mul (a ^ 2)).const_sub rr).div_const (gs * (1 - a ^ 2))).const_mul (gs * (1 - a)))
  rw [hder.deriv]
  grind

/-- After the planned power us2 is applied for one sample, the error rr − ynext is a/(1 + a) times the previous error rr − yk. -/
theorem one_sample_scales_error_by_a_div_one_add_a (a yk rr gs us2 ynext : ℝ) (ha : 0 < a) (hyk : 0 < yk) (hrr : 0 < rr) (hgs : 0 < gs)
    (hne : gs * (1 - a ^ 2) ≠ 0) (eus2 : us2 = (rr - a ^ 2 * yk) / (gs * (1 - a ^ 2)))
    (eynext : ynext = a * yk + gs * (1 - a) * us2) :
    rr - ynext = a / (1 + a) * (rr - yk) := by
  subst eynext eus2
  grind

end TwoSampleAheadTemperatureControlOf
